import Mathlib

/-!
# One-sided and central force differences for the stiffness of an H₂ bond

One atom of an H₂ molecule is displaced along the bond axis while the other is held fixed. The stiffness of the bond is estimated from differences of the force on the displaced atom.

In the force expansions, w > 0 is the displacement, counted in the direction that shortens the bond. Fw is the force at w, taken as a polynomial of fifth degree, and f0 is the residual force at w = 0. p2 to p6 are the second to sixth derivatives of the potential energy with respect to the displacement, at w = 0. f0 and p2 to p6 are assumed positive. Kc is the central estimate of p2.

For the Morse potential V = D(1 − e^(−au))², with u > 0 a stretch, s = au is the dimensionless step. k1 and kc are the one-sided and central estimates at s, each divided by V″(0) = 2Da².
-/

open Real

namespace OneSidedAndCentralForceDifferences

/-- The one-sided force difference, with the residual force subtracted, equals the stiffness p2 plus terms in w, w², w³ and w⁴ that carry the higher derivatives p3 to p6. -/
theorem one_sided_estimate_expansion (w f0 p2 p3 p4 p5 p6 Fw : ℝ) (hw : 0 < w) (hf0 : 0 < f0) (hp2 : 0 < p2) (hp3 : 0 < p3)
    (hp4 : 0 < p4) (hp5 : 0 < p5) (hp6 : 0 < p6)
    (eFw : Fw = f0 - p2 * w - p3 * w ^ 2 / 2 - p4 * w ^ 3 / 6 - p5 * w ^ 4 / 24 - p6 * w ^ 5 / 120) :
    (-(Fw - (f0 - p2 * 0 - p3 * 0 ^ 2 / 2 - p4 * 0 ^ 3 / 6 - p5 * 0 ^ 4 / 24 - p6 * 0 ^ 5 / 120))) / w = p2 + p3 * w / 2 + p4 * w ^ 2 / 6 + p5 * w ^ 3 / 24 + p6 * w ^ 4 / 120 := by
  subst eFw
  field_simp
  ring

/-- If the residual force is not subtracted, the one-sided estimate contains the additional term −f0/w. -/
theorem one_sided_estimate_with_unsubtracted_residual_force (w f0 p2 p3 p4 p5 p6 Fw : ℝ) (hw : 0 < w) (hf0 : 0 < f0) (hp2 : 0 < p2) (hp3 : 0 < p3)
    (hp4 : 0 < p4) (hp5 : 0 < p5) (hp6 : 0 < p6)
    (eFw : Fw = f0 - p2 * w - p3 * w ^ 2 / 2 - p4 * w ^ 3 / 6 - p5 * w ^ 4 / 24 - p6 * w ^ 5 / 120) :
    (-Fw) / w = (-f0) / w + p2 + p3 * w / 2 + p4 * w ^ 2 / 6 + p5 * w ^ 3 / 24 + p6 * w ^ 4 / 120 := by
  subst eFw
  field_simp
  ring

/-- The central estimate equals p2 + p4·w²/6 + p6·w⁴/120. The residual force and the odd derivatives p3 and p5 do not appear in it. -/
theorem central_estimate_expansion (w f0 p2 p3 p4 p5 p6 Fw Kc : ℝ) (hw : 0 < w) (hf0 : 0 < f0) (hp2 : 0 < p2) (hp3 : 0 < p3)
    (hp4 : 0 < p4) (hp5 : 0 < p5) (hp6 : 0 < p6)
    (eFw : Fw = f0 - p2 * w - p3 * w ^ 2 / 2 - p4 * w ^ 3 / 6 - p5 * w ^ 4 / 24 - p6 * w ^ 5 / 120)
    (eKc : Kc = (-(Fw - (f0 - p2 * (-w) - p3 * (-w) ^ 2 / 2 - p4 * (-w) ^ 3 / 6 - p5 * (-w) ^ 4 / 24 - p6 * (-w) ^ 5 / 120))) / (2 * w)) :
    Kc = p2 + p4 * w ^ 2 / 6 + p6 * w ^ 4 / 120 := by
  subst eKc eFw
  field_simp
  ring

/-- For the Morse potential, the relative central estimate is the mean of the relative one-sided estimates for a stretch and a compression by the same step. -/
theorem morse_central_estimate_eq_mean_of_one_sided (s k1 kc : ℝ) (hs : 0 < s) (hne : -s ≠ 0) (ek1 : k1 = (exp (-s) - exp ((-2) * s)) / s)
    (ekc : kc = (sinh (2 * s) - sinh s) / s) :
    kc = (k1 + (exp (-(-s)) - exp ((-2) * (-s))) / (-s)) / 2 := by
  subst ekc ek1
  simp only [Real.sinh_eq, Real.cosh_eq, Real.tanh_eq_sinh_div_cosh]
  field_simp
  ring

end OneSidedAndCentralForceDifferences
